import Mathlib

/-!
# Thermochemical reset under a voltage ramp: two voltage derivatives

A voltage ramp heats a conducting filament until its defects diffuse away (reset). The temperature is uniform and follows the power without delay: T = Ts + cs·v². Here v is the voltage magnitude, Ts the base temperature, and cs the constant ratio of thermal to electrical resistance. The diffusion coefficient is D = D₀·exp(−Es/T), where D₀ is constant and Es = E/k is the activation energy divided by Boltzmann's constant. The quantities v, Es, cs and Ts are positive.

For large activation energy, the integral of D over voltage up to v is, to leading order, Λ(v) = D·T²/(2·Es·cs·v). In this approximation, the defect concentration on the axis of a cylindrical filament of radius a is halved when Λ = r·a²/(4 ln 2), where r is the constant ramp rate. Derivatives are taken with respect to v; log is the natural logarithm.
-/

open Real

namespace ThermochemicalResetUnderAVoltageRamp

/-- With T = Ts + cs·v², the derivative of the ratio of activation energy to thermal energy, Es/T, with respect to the voltage v is −2·Es·cs·v/T². -/
theorem activation_ratio_voltage_derivative (v Es cs Ts : ℝ) (hv : 0 < v) (hEs : 0 < Es) (hcs : 0 < cs) (hTs : 0 < Ts) :
    deriv (fun v ↦ Es / (Ts + cs * v ^ 2)) v = (-2) * Es * cs * v / (Ts + cs * v ^ 2) ^ 2 := by
  have hder : HasDerivAt (fun v ↦ Es / (Ts + cs * v ^ 2)) _ v :=
    (hasDerivAt_const _ Es).fun_div ((((hasDerivAt_id' _).fun_pow 2).const_mul cs).const_add Ts) (by positivity)
  rw [hder.deriv]
  ring

/-- With T = Ts + cs·v², the function Λ/D₀ = exp(−Es/T)·T²/(2·Es·cs·v) has the logarithmic slope v·d ln(Λ/D₀)/dv = 2·(1 − Ts/T)·(Es/T + 2) − 1 with respect to voltage. -/
theorem leading_order_diffusion_integral_logarithmic_slope (v Es cs Ts : ℝ) (hv : 0 < v) (hEs : 0 < Es) (hcs : 0 < cs) (hTs : 0 < Ts) :
    v * deriv (fun v ↦ log (exp ((-Es) / (Ts + cs * v ^ 2)) * (Ts + cs * v ^ 2) ^ 2 / (2 * Es * cs * v))) v = 2 * (1 - Ts / (Ts + cs * v ^ 2)) * (Es / (Ts + cs * v ^ 2) + 2) - 1 := by
  have hder : HasDerivAt (fun v ↦ log (exp ((-Es) / (Ts + cs * v ^ 2)) * (Ts + cs * v ^ 2) ^ 2 / (2 * Es * cs * v))) _ v :=
    ((((hasDerivAt_const _ (-Es)).fun_div ((((hasDerivAt_id' _).fun_pow 2).const_mul cs).const_add Ts) (by positivity)).exp.fun_mul (((((hasDerivAt_id' _).fun_pow 2).const_mul cs).const_add Ts).fun_pow 2)).fun_div ((hasDerivAt_id' _).const_mul (2 * Es * cs)) (by positivity)).log (by positivity)
  rw [hder.deriv]
  field_simp
  ring

end ThermochemicalResetUnderAVoltageRamp
